import Mathlib

/-!
# Copper and ruthenium shorted in a periodate slurry: derivatives in the mixed-potential model

A copper film and a ruthenium film are shorted together in a periodate slurry, in a steady state without ohmic drop or external current. In the model, each film's net current density (metal oxidation minus periodate reduction), divided by its corrosion current density, is exp(x/aa) − exp(−x/bb). Here x is the electrode potential minus that film's isolated corrosion potential, and aa and bb are the positive potential constants of oxidation and reduction, the same for both films. Coupling leaves these curves unchanged.

dd is the corrosion potential of ruthenium minus that of copper, taken positive. rho is the ruthenium-to-copper area ratio times the ruthenium-to-copper ratio of corrosion current densities. Charge balance puts the common potential above copper's corrosion potential by aa·bb/(aa + bb) · ln F, with F = (1 + rho·exp(dd/bb)) / (1 + rho·exp(−dd/aa)).
-/

open Real

namespace CopperAndRutheniumShortedInA

/-- The derivative of a film's net current density, divided by its corrosion current density, with respect to x, the potential relative to the film's isolated corrosion potential, is exp(x/aa)/aa + exp(−x/bb)/bb. -/
theorem deriv_scaled_net_current_density (x aa bb : ℝ) (haa : 0 < aa) (hbb : 0 < bb) :
    deriv (fun x ↦ exp (x / aa) - exp ((-x) / bb)) x = exp (x / aa) / aa + exp ((-x) / bb) / bb := by
  have hder : HasDerivAt (fun x ↦ exp (x / aa) - exp ((-x) / bb)) _ x :=
    ((hasDerivAt_id' _).div_const aa).exp.fun_sub ((hasDerivAt_id' _).fun_neg.div_const bb).exp
  rw [hder.deriv]
  ring

/-- The derivative with respect to rho of the fraction F, whose logarithm appears in the common potential, is exp(dd/bb) − exp(−dd/aa) divided by the square of the denominator of F. -/
theorem deriv_common_potential_fraction_wrt_rho (aa bb rho dd : ℝ) (haa : 0 < aa) (hbb : 0 < bb) (hrho : 0 < rho) (hdd : 0 < dd) :
    deriv (fun rho ↦ (1 + rho * exp (dd / bb)) / (1 + rho * exp ((-dd) / aa))) rho = (exp (dd / bb) - exp ((-dd) / aa)) / (1 + rho * exp ((-dd) / aa)) ^ 2 := by
  have hder : HasDerivAt (fun rho ↦ (1 + rho * exp (dd / bb)) / (1 + rho * exp ((-dd) / aa))) _ rho :=
    (((hasDerivAt_id' _).mul_const (exp (dd / bb))).const_add 1).fun_div (((hasDerivAt_id' _).mul_const (exp ((-dd) / aa))).const_add 1) (by positivity)
  rw [hder.deriv]
  ring

end CopperAndRutheniumShortedInA
